import Mathlib

/-!
# Thermal stresses and stored energy of a plastic cylindrical via in an elastic matrix

An infinitely long, perfectly plastic cylindrical via is bonded to an unbounded elastic matrix. Strains, measured from the freely expanded matrix, are small; axial strain vanishes. Both materials are isotropic, sharing Young's modulus Ys, Poisson's ratio ns (here assumed positive) and Lamé constants lam and mus (shear modulus). The thermal misfit strain is es = (α_via−α_matrix)ΔT and the plastic strain is diag(−ps/2, −ps/2, ps), giving transverse and axial eigenstrains et = es−ps/2 and ez = es+ps. Inside the via, Aa·r is the radial displacement, st the radial and hoop stress, and sz the axial stress (tension positive). Two moduli are ks = Ys/(2(1−ns)) and Hs = Ys(5−4ns)/(4(1−ns²)). For a unit-amplitude plane wave of eigenstrain, eta0 is the equilibrium elastic strain along the wave vector. Both ws and wp denote the total stored elastic energy per unit via volume.
-/

open Real

namespace ThermalStressesAndStoredEnergyOf

/-- With both Lamé constants expressed through Young's modulus and Poisson's ratio, lam = 2·mus·ns/(1 − 2ns). -/
theorem lame_constant_from_shear_modulus (Ys ns lam mus : ℝ) (hYs : 0 < Ys) (hns : 0 < ns) (hne : (1 + ns) * (1 - 2 * ns) ≠ 0)
    (hne1 : 1 - 2 * ns ≠ 0) (elam : lam = Ys * ns / ((1 + ns) * (1 - 2 * ns)))
    (emus : mus = Ys / (2 * (1 + ns))) :
    lam = 2 * mus * ns / (1 - 2 * ns) := by
  subst emus elam
  field_simp

/-- The ratio of the moduli ks and Hs depends only on Poisson's ratio: ks/Hs = 2(1 + ns)/(5 − 4ns). -/
theorem ratio_of_moduli_from_poisson_ratio (Ys ns Hs ks : ℝ) (hYs : 0 < Ys) (hns : 0 < ns) (hne : 4 * (1 - ns ^ 2) ≠ 0)
    (hne1 : 2 * (1 - ns) ≠ 0) (hne2 : Hs ≠ 0) (hne3 : 5 - 4 * ns ≠ 0)
    (eHs : Hs = Ys * (5 - 4 * ns) / (4 * (1 - ns ^ 2))) (eks : ks = Ys / (2 * (1 - ns))) :
    ks / Hs = 2 * (1 + ns) / (5 - 4 * ns) := by
  subst eks eHs
  grind

/-- The radial displacement coefficient Aa = (et + ns·ez)/(2(1 − ns)) equals (2(lam + mus)·et + lam·ez)/(2(lam + 2mus)) in terms of the Lamé constants. -/
theorem displacement_coefficient_in_lame_constants (Ys ns et ez Aa lam mus : ℝ) (hYs : 0 < Ys) (hns : 0 < ns) (hne : 2 * (1 - ns) ≠ 0)
    (hne1 : (1 + ns) * (1 - 2 * ns) ≠ 0) (hne2 : 2 * (lam + 2 * mus) ≠ 0)
    (eAa : Aa = (et + ns * ez) / (2 * (1 - ns)))
    (elam : lam = Ys * ns / ((1 + ns) * (1 - 2 * ns))) (emus : mus = Ys / (2 * (1 + ns))) :
    Aa = (2 * (lam + mus) * et + lam * ez) / (2 * (lam + 2 * mus)) := by
  subst emus elam eAa
  grind

/-- With the stresses in the via given by Hooke's law, the axial stress exceeds the transverse stress by sz − st = −2mus·(Aa + ez − et). -/
theorem axial_minus_transverse_stress (Ys ns et ez Aa mus lam st sz : ℝ) (hYs : 0 < Ys) (hns : 0 < ns) (hne : 2 * (1 - ns) ≠ 0)
    (hne1 : (1 + ns) * (1 - 2 * ns) ≠ 0) (eAa : Aa = (et + ns * ez) / (2 * (1 - ns)))
    (emus : mus = Ys / (2 * (1 + ns))) (elam : lam = Ys * ns / ((1 + ns) * (1 - 2 * ns)))
    (est : st = lam * (2 * Aa - 2 * et - ez) + 2 * mus * (Aa - et))
    (esz : sz = lam * (2 * Aa - 2 * et - ez) - 2 * mus * ez) :
    sz - st = (-2) * mus * (Aa + ez - et) := by
  subst esz est elam emus eAa
  ring

/-- The expression for the axial minus the transverse stress, written in the misfit strain and the axial plastic strain, simplifies to −ks·es − Hs·ps. -/
theorem stress_difference_linear_in_misfit_and_plastic_strain (Ys ns es ps Hs ks mus : ℝ) (hYs : 0 < Ys) (hns : 0 < ns) (hne : 4 * (1 - ns ^ 2) ≠ 0)
    (hne1 : 2 * (1 - ns) ≠ 0) (eHs : Hs = Ys * (5 - 4 * ns) / (4 * (1 - ns ^ 2)))
    (eks : ks = Ys / (2 * (1 - ns))) (emus : mus = Ys / (2 * (1 + ns))) :
    (-2) * mus * (((1 + ns) * es - (1 / 2 - ns) * ps) / (2 * (1 - ns)) + 3 * ps / 2) = (-ks) * es - Hs * ps := by
  subst emus eks eHs
  grind

/-- Without plastic strain, so that et = ez = es and Aa = (es + ns·es)/(2(1 − ns)), Hooke's expression for the radial and hoop stress in the via equals −ks·es. -/
theorem transverse_stress_without_plastic_strain (Ys ns es ks : ℝ) (hYs : 0 < Ys) (hns : 0 < ns) (hne : 2 * (1 - ns) ≠ 0)
    (hne1 : (1 + ns) * (1 - 2 * ns) ≠ 0) (eks : ks = Ys / (2 * (1 - ns))) :
    Ys * ns / ((1 + ns) * (1 - 2 * ns)) * (2 * ((es + ns * es) / (2 * (1 - ns))) - 2 * es - es) + 2 * (Ys / (2 * (1 + ns))) * ((es + ns * es) / (2 * (1 - ns)) - es) = (-ks) * es := by
  subst eks
  grind

/-- Without plastic strain, so that et = ez = es and Aa = (es + ns·es)/(2(1 − ns)), Hooke's expression for the axial stress in the via equals −2ks·es. -/
theorem axial_stress_without_plastic_strain (Ys ns es ks : ℝ) (hYs : 0 < Ys) (hns : 0 < ns) (hne : 2 * (1 - ns) ≠ 0)
    (hne1 : (1 + ns) * (1 - 2 * ns) ≠ 0) (eks : ks = Ys / (2 * (1 - ns))) :
    Ys * ns / ((1 + ns) * (1 - 2 * ns)) * (2 * ((es + ns * es) / (2 * (1 - ns))) - 2 * es - es) - 2 * (Ys / (2 * (1 + ns))) * es = (-2) * ks * es := by
  subst eks
  grind

/-- At the elastic strain eta0 = ns·(et + ez)/(1 − ns) along the wave vector, the energy density of a unit-amplitude plane wave of eigenstrain equals ws = Ys·(et² + ez² + 2ns·et·ez)/(2(1 − ns²)). -/
theorem plane_wave_energy_density_at_equilibrium_strain (Ys ns et ez eta0 ws : ℝ) (hYs : 0 < Ys) (hns : 0 < ns) (hne : 1 - ns ≠ 0)
    (hne1 : 2 * (1 - ns ^ 2) ≠ 0) (hne2 : (1 + ns) * (1 - 2 * ns) ≠ 0)
    (eeta0 : eta0 = ns * (et + ez) / (1 - ns))
    (ews : ws = Ys * (et ^ 2 + ez ^ 2 + 2 * ns * et * ez) / (2 * (1 - ns ^ 2))) :
    Ys * ns / ((1 + ns) * (1 - 2 * ns)) * (eta0 - et - ez) ^ 2 / 2 + Ys / (2 * (1 + ns)) * (eta0 ^ 2 + et ^ 2 + ez ^ 2) = ws := by
  subst ews eeta0
  grind

/-- With the transverse and axial eigenstrains es − ps/2 and es + ps inserted, the stored energy per unit via volume is wp = Ys·es²/(1 − ns) + ks·es·ps + Hs·ps²/2. -/
theorem stored_energy_in_misfit_and_plastic_strain (Ys ns es ps Hs ks wp : ℝ) (hYs : 0 < Ys) (hns : 0 < ns) (hne : 4 * (1 - ns ^ 2) ≠ 0)
    (hne1 : 2 * (1 - ns) ≠ 0) (hne2 : 2 * (1 - ns ^ 2) ≠ 0) (hne3 : 1 - ns ≠ 0)
    (eHs : Hs = Ys * (5 - 4 * ns) / (4 * (1 - ns ^ 2))) (eks : ks = Ys / (2 * (1 - ns)))
    (ewp : wp = Ys * ((es - ps / 2) ^ 2 + (es + ps) ^ 2 + 2 * ns * (es - ps / 2) * (es + ps)) / (2 * (1 - ns ^ 2))) :
    wp = Ys * es ^ 2 / (1 - ns) + ks * es * ps + Hs * ps ^ 2 / 2 := by
  subst ewp eks eHs
  grind

end ThermalStressesAndStoredEnergyOf
